import Mathlib

/-!
# Etch-rate ratio of amorphous to crystalline silicon in HCl

Amorphous and crystalline silicon are etched by Si + 2 HCl ⇌ SiCl₂ + H₂ at temperature T. The amorphous solid's excess free energy per atom, G, lowers its activation barrier from the crystal's Gc to Gc−a·G; prefactors are equal. mu is the crystal's chemical potential; g = G/kT. Detailed balance holds, and steady transport removes SiCl₂.

For either surface, pe is the equilibrium SiCl₂ pressure, pb the bulk-gas SiCl₂ pressure, and Dm the Damköhler number (forward rate over transport rate at pe). With the crystal's Dm, its saturation ratio s = pb/pe, and b = exp(−(1−a)g), the amorphous-to-crystalline etch-rate ratio is exp(a·g) times the transport factor (1+Dm)/(1+b·Dm) times the saturation factor (1−s·exp(−g))/(1−s).

In the last theorem, bt = 1/T, and the excess enthalpy and entropy are H0+Cp·T and S0+Cp·ln T, with constants H0, S0 and constant excess heat capacity Cp.
-/

open Real

namespace EtchRateRatioOfAmorphousTo

/-- With each transition state's free energy written as the barrier plus the chemical potential of the solid, the transition state on amorphous silicon lies (1 − a)·G above that on the crystal. -/
theorem transition_state_free_energy_difference (Gc G mu a : ℝ) (hGc : 0 < Gc) (hG : 0 < G) (hmu : 0 < mu) (ha : 0 < a) :
    Gc - a * G + mu + G - (Gc + mu) = (1 - a) * G := by
  ring

/-- The surface SiCl₂ pressure p = (pb + Dm·pe)/(1 + Dm) satisfies the steady-state balance between net etching and transport, Dm·(pe − p) = p − pb. -/
theorem surface_pressure_satisfies_flux_balance (Dm pe pb : ℝ) (hDm : 0 < Dm) (hpe : 0 < pe) (hpb : 0 < pb) :
    Dm * (pe - (pb + Dm * pe) / (1 + Dm)) = (pb + Dm * pe) / (1 + Dm) - pb := by
  field_simp
  ring

/-- At the surface SiCl₂ pressure p = (pb + Dm·pe)/(1 + Dm), the undersaturation 1 − p/pe equals the bulk-gas undersaturation 1 − pb/pe divided by 1 + Dm. -/
theorem surface_undersaturation_from_bulk_undersaturation (Dm pe pb : ℝ) (hDm : 0 < Dm) (hpe : 0 < pe) (hpb : 0 < pb) :
    1 - (pb + Dm * pe) / ((1 + Dm) * pe) = (1 - pb / pe) / (1 + Dm) := by
  field_simp
  ring

/-- The derivative of the transport factor with respect to the crystal's Damköhler number Dm is (1 − b)/(1 + b·Dm)². -/
theorem deriv_transport_factor_wrt_damkohler_number (Dm b : ℝ) (hDm : 0 < Dm) (hb : 0 < b) :
    deriv (fun Dm ↦ (1 + Dm) / (1 + b * Dm)) Dm = (1 - b) / (1 + b * Dm) ^ 2 := by
  have hder : HasDerivAt (fun Dm ↦ (1 + Dm) / (1 + b * Dm)) _ Dm :=
    ((hasDerivAt_id' _).const_add 1).fun_div (((hasDerivAt_id' _).const_mul b).const_add 1) (by positivity)
  rw [hder.deriv]
  ring

/-- For positive s ≠ 1, the derivative of the saturation factor with respect to the saturation ratio s is (1 − exp(−g))/(1 − s)². -/
theorem deriv_saturation_factor_wrt_saturation_ratio (g s : ℝ) (hg : 0 < g) (hs : 0 < s) (hne : 1 - s ≠ 0) (hne1 : (1 - s) ^ 2 ≠ 0) :
    deriv (fun s ↦ (1 - s * exp (-g)) / (1 - s)) s = (1 - exp (-g)) / (1 - s) ^ 2 := by
  have hder : HasDerivAt (fun s ↦ (1 - s * exp (-g)) / (1 - s)) _ s :=
    (((hasDerivAt_id' _).mul_const (exp (-g))).const_sub 1).fun_div ((hasDerivAt_id' _).const_sub 1) hne
  rw [hder.deriv]
  ring

/-- For a constant excess heat capacity, the derivative of a·G/T with respect to 1/T is a times the excess enthalpy H0 + Cp·T. Here G is the excess enthalpy minus T times the excess entropy. -/
theorem deriv_barrier_lowering_over_temperature_wrt_inverse_temperature (bt H0 S0 Cp a : ℝ) (hbt : 0 < bt) (hH0 : 0 < H0) (hS0 : 0 < S0) (hCp : 0 < Cp)
    (ha : 0 < a) :
    deriv (fun bt ↦ a * bt * (H0 + Cp / bt - (S0 + Cp * log (1 / bt)) / bt)) bt = a * (H0 + Cp / bt) := by
  have hder : HasDerivAt (fun bt ↦ a * bt * (H0 + Cp / bt - (S0 + Cp * log (1 / bt)) / bt)) _ bt :=
    ((hasDerivAt_id' _).const_mul a).fun_mul ((((hasDerivAt_const _ Cp).fun_div (hasDerivAt_id' _) (by positivity)).const_add H0).fun_sub ((((((hasDerivAt_const _ 1).fun_div (hasDerivAt_id' _) (by positivity)).log (by positivity)).const_mul Cp).const_add S0).fun_div (hasDerivAt_id' _) (by positivity)))
  rw [hder.deriv]
  field_simp
  ring

end EtchRateRatioOfAmorphousTo
